import Mathlib

/-!
# Capacitance enhancement and switching of a negative-curvature layer in series with a dielectric

A single-domain layer of thickness t_f, with field E_f = −AD+BD³ at displacement D (A, B > 0), lies in series with a linear dielectric of capacitance C_d per area. Both are insulating and without free charge, so they share D. The stack voltage is U = sD+bD³, with s = (1−r)/C_d, r = At_fC_d and b = Bt_f. At applied voltage V, stack and source have the potential G = sD²/2+bD⁴/4−VD per area. For r<1, the small-signal capacitance per area at zero charge is C = 1/s.

In the theorems, x and y stand for D; aa=A, ss=s, bb=b, v=V and rr=r (nominal value); dl=δ is the fractional tolerance of each thickness. Alongside aa, dd is the layer's remanent displacement D_r = √(A/B). Alongside bb, dd is the zero-voltage displacement D_s = √(−s/b) of a stack with s<0.
-/

open Real

namespace CapacitanceEnhancementAndSwitchingOfA

/-- The slope with respect to D of the layer's field E_f = −AD + AD³/D_r² vanishes at D = D_r/√3. This is stated as: the slope plus A equals A. -/
theorem layer_field_slope_vanishes_at_remanence_over_sqrt_three (aa dd : ℝ) (haa : 0 < aa) (hdd : 0 < dd) :
    deriv (fun x ↦ (-aa) * x + aa * x ^ 3 / dd ^ 2) (dd / √3) + aa = aa := by
  have hder : HasDerivAt (fun x ↦ (-aa) * x + aa * x ^ 3 / dd ^ 2) _ (dd / √3) :=
    ((hasDerivAt_id' _).const_mul (-aa)).fun_add ((((hasDerivAt_id' _).fun_pow 3).const_mul aa).div_const (dd ^ 2))
  rw [hder.deriv]
  grind

/-- At D = D_r/√3, the layer's field E_f = −AD + AD³/D_r² equals −2AD_r/(3√3). -/
theorem layer_field_at_remanence_over_sqrt_three (aa dd : ℝ) (haa : 0 < aa) (hdd : 0 < dd) :
    (-aa) * (dd / √3) + aa * (dd / √3) ^ 3 / dd ^ 2 = (-2) * aa * dd / (3 * √3) := by
  field_simp
  rw [Real.sq_sqrt (by positivity)]
  ring

/-- For positive D, V, s and b, the negative derivative of the potential G with respect to D equals the applied voltage minus the stack voltage, V − (sD + bD³). -/
theorem neg_potential_slope_eq_applied_minus_stack_voltage (x v bb ss : ℝ) (hx : 0 < x) (hv : 0 < v) (hbb : 0 < bb) (hss : 0 < ss) :
    -deriv (fun x ↦ ss * x ^ 2 / 2 + bb * x ^ 4 / 4 - v * x) x = v - (ss * x + bb * x ^ 3) := by
  have hder : HasDerivAt (fun x ↦ ss * x ^ 2 / 2 + bb * x ^ 4 / 4 - v * x) _ x :=
    (((((hasDerivAt_id' _).fun_pow 2).const_mul ss).div_const 2).fun_add ((((hasDerivAt_id' _).fun_pow 4).const_mul bb).div_const 4)).fun_sub ((hasDerivAt_id' _).const_mul v)
  rw [hder.deriv]
  ring

/-- For s = −bD_s², the stack voltage minus the switching voltage 2bD_s³/(3√3) factorises as b(D + D_s/√3)²(D − 2D_s/√3). -/
theorem stack_voltage_minus_switching_voltage_factorisation (bb dd y : ℝ) (hbb : 0 < bb) (hdd : 0 < dd) :
    (-bb) * dd ^ 2 * y + bb * y ^ 3 - 2 * bb * dd ^ 3 / (3 * √3) = bb * (y + dd / √3) ^ 2 * (y - 2 * dd / √3) := by
  grind

/-- With the dielectric thinner and the layer thicker by the fraction δ, the coefficient s in units of the nominal 1/C_d is (1 − δ) − (1 + δ)r. For r ≠ 1 this equals the nominal value 1 − r times 1 − η, where η = δ(1 + r)/(1 − r). -/
theorem inverse_capacitance_with_thinner_dielectric_and_thicker_layer (rr dl : ℝ) (hrr : 0 < rr) (hdl : 0 < dl) (hne : 1 - rr ≠ 0) :
    1 - dl - (1 + dl) * rr = (1 - rr) * (1 - dl * (1 + rr) / (1 - rr)) := by
  field_simp
  ring

/-- With the dielectric thicker and the layer thinner by the fraction δ, the coefficient s in units of the nominal 1/C_d is (1 + δ) − (1 − δ)r. For r ≠ 1 this equals the nominal value 1 − r times 1 + η, where η = δ(1 + r)/(1 − r). -/
theorem inverse_capacitance_with_thicker_dielectric_and_thinner_layer (rr dl : ℝ) (hrr : 0 < rr) (hdl : 0 < dl) (hne : 1 - rr ≠ 0) :
    1 + dl - (1 - dl) * rr = (1 - rr) * (1 + dl * (1 + rr) / (1 - rr)) := by
  field_simp
  ring

/-- At r = (1 − δ)/(1 + δ), the nominal capacitance enhancement C/C_d = 1/(1 − r) equals (1 + δ)/(2δ). -/
theorem nominal_enhancement_at_tolerance_limit (dl : ℝ) (hdl : 0 < dl) (hne : 1 - (1 - dl) / (1 + dl) ≠ 0) :
    1 / (1 - (1 - dl) / (1 + dl)) = (1 + dl) / (2 * dl) := by
  grind

end CapacitanceEnhancementAndSwitchingOfA
